import Mathlib

/-!
# Arrhenius rate in a heated gas duct

A gas at rest in a long cylindrical duct reacts and releases heat, which is conducted to a wall held at the absolute temperature T₀. The reaction rate depends on the local temperature T alone and is proportional to exp(−E/(R_g·T)), with the constant activation energy E > 0 and the gas constant R_g.

In the theorems, u = E·(T − T₀)/(R_g·T₀²) is the scaled temperature excess over the wall, and q = R_g·T₀/E is the scaled inverse activation energy. Thus T = T₀·(1 + q·u), and exp(u/(1 + q·u)) is the reaction rate at T divided by the rate at T₀. The gas is taken to be hotter than the wall, so u > 0.
-/

open Real

namespace ArrheniusRateInAHeatedGas

/-- The value of E/(R_g·T) at the wall, 1/q, exceeds its value in the hotter gas, 1/(q·(1 + q·u)), by u/(1 + q·u). -/
theorem arrhenius_exponent_difference_from_wall (u q : ℝ) (hu : 0 < u) (hq : 0 < q) :
    1 / q - 1 / (q * (1 + q * u)) = u / (1 + q * u) := by
  field_simp
  ring

/-- At fixed scaled temperature excess u, the derivative of the relative reaction rate exp(u/(1 + q·u)) with respect to q is −u²·exp(u) at q = 0. -/
theorem deriv_relative_rate_at_zero_inverse_activation_energy (u : ℝ) (hu : 0 < u) (hne : 1 + 0 * u ≠ 0) :
    deriv (fun q ↦ exp (u / (1 + q * u))) 0 = (-u ^ 2) * exp u := by
  have hder : HasDerivAt (fun q ↦ exp (u / (1 + q * u))) _ 0 :=
    ((hasDerivAt_const _ u).fun_div (((hasDerivAt_id' _).mul_const u).const_add 1) (by positivity)).exp
  rw [hder.deriv]
  ring

end ArrheniusRateInAHeatedGas
